import Mathlib

/-!
# Gaussian product identities for two-electron integrals

Two-electron integrals over s Gaussians, with a kernel depending on the interelectronic distance, reduce from six to three dimensions by completing squares. The theorems treat one Cartesian component. The electron coordinates are x1 and x2. Electron 1 carries Gaussians with exponents a, b > 0 and centre coordinates Ax, Bx. Their product has exponent p = a + b and centre (a·Ax + b·Bx)/(a + b), called Px or Pc. The product for electron 2 has exponent q > 0 and centre Qx. The positive constant rho stands for the reduced exponent pq/(p + q).

Applying (1/(2a))·∂/∂Ax turns an s Gaussian into a p Gaussian. This operation is applied to the test function trial = exp(−ab(Ax − Bx)²/(a + b))·exp(−w·T), where T = rho·(Pc − Qx)². Here exp(−w·T), with constant w > 0, stands in for the integral's dependence on T.
-/

open Real

namespace GaussianProductIdentitiesForTwoElectron

/-- The sum of the quadratic exponents of two Gaussians centred at Ax and Bx equals the constant ab(Ax − Bx)²/(a + b) plus a single quadratic in x1 with coefficient a + b, centred at (a·Ax + b·Bx)/(a + b). -/
theorem gaussian_product_exponent (x1 Ax Bx a b : ℝ) (ha : 0 < a) (hb : 0 < b) :
    a * (x1 - Ax) ^ 2 + b * (x1 - Bx) ^ 2 = a * b / (a + b) * (Ax - Bx) ^ 2 + (a + b) * (x1 - (a * Ax + b * Bx) / (a + b)) ^ 2 := by
  field_simp
  ring

/-- The two-electron exponent p(x1 − Px)² + q(x2 − Qx)² separates into a quadratic in the weighted mean (p·x1 + q·x2)/(p + q) and a quadratic in the relative coordinate x1 − x2. The first has coefficient p + q and centre (p·Px + q·Qx)/(p + q); the second has coefficient pq/(p + q) and centre Px − Qx. -/
theorem two_electron_exponent_separates (x1 x2 Px Qx p q : ℝ) (hp : 0 < p) (hq : 0 < q) :
    p * (x1 - Px) ^ 2 + q * (x2 - Qx) ^ 2 = (p + q) * ((p * x1 + q * x2) / (p + q) - (p * Px + q * Qx) / (p + q)) ^ 2 + p * q / (p + q) * (x1 - x2 - (Px - Qx)) ^ 2 := by
  field_simp
  ring

/-- The derivative of the test function with respect to the centre Ax, including the dependence of Pc on Ax, divided by 2a, equals the test function times (Pc − Ax) − (rho/(a + b))·(Pc − Qx)·w. -/
theorem centre_derivative_of_exponential_test_function (Ax Bx Qx a b rho w Pc trial : ℝ) (ha : 0 < a) (hb : 0 < b) (hrho : 0 < rho) (hw : 0 < w)
    (ePc : Pc = (a * Ax + b * Bx) / (a + b))
    (etrial : trial = exp ((-a) * b / (a + b) * (Ax - Bx) ^ 2) * exp ((-w) * rho * (Pc - Qx) ^ 2)) :
    deriv (fun Ax ↦ exp ((-a) * b / (a + b) * (Ax - Bx) ^ 2) * exp ((-w) * rho * ((a * Ax + b * Bx) / (a + b) - Qx) ^ 2)) Ax / (2 * a) = trial * (Pc - Ax - rho / (a + b) * (Pc - Qx) * w) := by
  subst etrial ePc
  have hder : HasDerivAt (fun Ax ↦ exp ((-a) * b / (a + b) * (Ax - Bx) ^ 2) * exp ((-w) * rho * ((a * Ax + b * Bx) / (a + b) - Qx) ^ 2)) _ Ax :=
    ((((hasDerivAt_id' _).sub_const Bx).fun_pow 2).const_mul ((-a) * b / (a + b))).exp.fun_mul (((((((hasDerivAt_id' _).const_mul a).add_const (b * Bx)).div_const (a + b)).sub_const Qx).fun_pow 2).const_mul ((-w) * rho)).exp
  rw [hder.deriv]
  grind

end GaussianProductIdentitiesForTwoElectron
